import Mathlib

/-!
# Cracking threshold of a diamond grit scratching germanium

A rigid conical diamond grit scratches germanium, modelled as an isotropic half-space with hardness Hs and fracture toughness Ks. At contact radius a, the projected load-bearing area is als·a² and the load is P = als·Hs·a². A half-penny crack of radius cs ≥ a is assumed to have the stress intensity factor

K = chs·P/cs^(3/2) + (2/√π)·sg·√cs.

Here chs is a dimensionless wedging coefficient, and sg is a uniform stress normal to the crack plane, positive in tension, assumed to leave Hs and chs unchanged. The crack advances while K > Ks, and the cracking threshold is defined by K = Ks at cs = a. For the unstressed surface, aS is the threshold contact radius and PS the threshold load. With the effective opening stress Ss = als·chs·Hs and the stress ratio ss = (2/√π)·sg/Ss,

K = Ss·a²/cs^(3/2) + ss·Ss·√cs.
-/

open Real

namespace CrackingThresholdOfADiamondGrit

/-- In an unstressed surface, a crack whose radius equals the contact radius a has the stress intensity factor als·chs·Hs·√a. -/
theorem unstressed_intensity_at_contact_radius (a Hs als chs : ℝ) (ha : 0 < a) (hHs : 0 < Hs) (hals : 0 < als) (hchs : 0 < chs) :
    chs * als * Hs * a ^ 2 / (√a) ^ 3 = als * chs * Hs * √a := by
  grind

/-- At the threshold contact radius aS = (Ks/(als·chs·Hs))², the load als·Hs·aS² equals PS = Ks⁴/(als³·chs⁴·Hs³). -/
theorem threshold_load_from_threshold_radius (Ks Hs als chs PS aS : ℝ) (hKs : 0 < Ks) (hHs : 0 < Hs) (hals : 0 < als) (hchs : 0 < chs)
    (ePS : PS = Ks ^ 4 / (als ^ 3 * chs ^ 4 * Hs ^ 3))
    (eaS : aS = (Ks / (als * chs * Hs)) ^ 2) :
    als * Hs * aS ^ 2 = PS := by
  subst eaS ePS
  field_simp

/-- Under tension (ss > 0), the wedging and stress terms of the stress intensity factor at cs = a add up to Ss·(1 + ss)·√a. -/
theorem intensity_at_contact_radius_under_tension (a Ss ss : ℝ) (ha : 0 < a) (hSs : 0 < Ss) (hss : 0 < ss) :
    Ss * a ^ 2 / (√a) ^ 3 + ss * Ss * √a = Ss * (1 + ss) * √a := by
  grind

/-- Under tension (ss > 0) and at fixed contact radius a, the derivative of the stress intensity factor with respect to the crack radius cs, taken at cs = a, is Ss·(ss − 3)/(2√a). -/
theorem intensity_slope_at_contact_radius_under_tension (a Ss ss : ℝ) (ha : 0 < a) (hSs : 0 < Ss) (hss : 0 < ss) :
    deriv (fun cs ↦ Ss * a ^ 2 / (√cs) ^ 3 + ss * Ss * √cs) a = Ss * (ss - 3) / (2 * √a) := by
  have hder : HasDerivAt (fun cs ↦ Ss * a ^ 2 / (√cs) ^ 3 + ss * Ss * √cs) _ a :=
    ((hasDerivAt_const _ (Ss * a ^ 2)).fun_div (((hasDerivAt_id' _).sqrt (by positivity)).fun_pow 3) (by positivity)).fun_add (((hasDerivAt_id' _).sqrt (by positivity)).const_mul (ss * Ss))
  rw [hder.deriv]
  grind

/-- Under the compression for which the stress ratio is −1, the stress intensity factor equals Ss·√cs·(a²/cs² − 1). -/
theorem intensity_at_stress_ratio_minus_one (a cs Ss : ℝ) (ha : 0 < a) (hcs : 0 < cs) (hSs : 0 < Ss) :
    Ss * a ^ 2 / (√cs) ^ 3 - Ss * √cs = Ss * √cs * (a ^ 2 / cs ^ 2 - 1) := by
  grind

/-- Under a tensile stress sg > 0, the load P = cs^(3/2)·(Ks/chs − (2/√π)·sg·√cs/chs) makes the stress intensity factor of a crack of radius cs equal to the toughness Ks. -/
theorem load_giving_intensity_equal_to_toughness_under_tension (Ks chs cs sg : ℝ) (hKs : 0 < Ks) (hchs : 0 < chs) (hcs : 0 < cs) (hsg : 0 < sg) :
    chs * ((√cs) ^ 3 * (Ks / chs - 2 / √π * sg * √cs / chs)) / (√cs) ^ 3 + 2 / √π * sg * √cs = Ks := by
  field_simp
  ring

end CrackingThresholdOfADiamondGrit
